import Mathlib

/-!
# Parabolic oxidation constant of germanium from oxygen tracer diffusion in GeO₂

A planar GeO₂ film of thickness xs grows on Ge by steady diffusion of dilute neutral oxygen vacancies with constant diffusivity Ds; both boundaries are in local equilibrium. Ns counts oxygen sites per volume, z is depth below the outer surface, and ca and cb are the vacancy fractions at the Ge interface and the surface, respectively. Da is the oxygen tracer diffusivity at the interface, fs the correlation factor, and pa the Ge/GeO₂ coexistence oxygen pressure. At gas oxygen pressure p, the surface-to-interface ratio of tracer diffusivities is rr = √(pa/p).

The parabolic constant (thickness²/time) is B = (2·Da/fs)(1 − rr). Wrongly replacing Da in the small-rr limit 2·Da/fs by the surface tracer diffusivity gives B′ = 2·Da·rr/fs. Using instead the average over an outer layer of depth dl gives B″, with B″/B = rr/(1 − rr) + dl/(2·xs).
-/

open Real

namespace ParabolicOxidationConstantOfGermaniumFrom

/-- When the oxygen pressure of the gas equals the coexistence pressure pa, the wrong constant B′ equals 2·Da/fs. -/
theorem wrong_parabolic_constant_at_coexistence_pressure (fs pa Da : ℝ) (hfs : 0 < fs) (hpa : 0 < pa) (hDa : 0 < Da) :
    2 * Da * √(pa / pa) / fs = 2 * Da / fs := by
  field_simp
  ring

/-- For the linear vacancy profile cb + (ca − cb)·z/xs, the flux toward the surface, Ns·Ds times the derivative of the profile with respect to depth z, equals Ns·Ds·(ca − cb)/xs. -/
theorem vacancy_flux_of_linear_profile (z xs Ds ca cb Ns : ℝ) (hz : 0 < z) (hxs : 0 < xs) (hDs : 0 < Ds) (hca : 0 < ca)
    (hcb : 0 < cb) (hNs : 0 < Ns) :
    Ns * Ds * deriv (fun z ↦ cb + (ca - cb) * z / xs) z = Ns * Ds * (ca - cb) / xs := by
  have hder : HasDerivAt (fun z ↦ cb + (ca - cb) * z / xs) _ z :=
    (((hasDerivAt_id' _).const_mul (ca - cb)).div_const xs).const_add cb
  rw [hder.deriv]
  ring

/-- When the oxygen pressure of the gas equals the coexistence pressure pa, the expression for the parabolic constant B is zero. -/
theorem parabolic_constant_vanishes_at_coexistence_pressure (fs pa Da : ℝ) (hfs : 0 < fs) (hpa : 0 < pa) (hDa : 0 < Da) :
    2 * Da / fs * (1 - √(pa / pa)) = 0 := by
  field_simp
  ring

/-- At fixed layer depth dl and film thickness xs, and for rr ≠ 1, the derivative of the ratio B″/B with respect to rr is 1/(1 − rr)². -/
theorem layer_average_ratio_deriv_wrt_diffusivity_ratio (xs dl rr : ℝ) (hxs : 0 < xs) (hdl : 0 < dl) (hrr : 0 < rr) (hne : 1 - rr ≠ 0)
    (hne1 : (1 - rr) ^ 2 ≠ 0) :
    deriv (fun rr ↦ rr / (1 - rr) + dl / (2 * xs)) rr = 1 / (1 - rr) ^ 2 := by
  have hder : HasDerivAt (fun rr ↦ rr / (1 - rr) + dl / (2 * xs)) _ rr :=
    ((hasDerivAt_id' _).fun_div ((hasDerivAt_id' _).const_sub 1) hne).add_const (dl / (2 * xs))
  rw [hder.deriv]
  ring

/-- For rr = 1/3 and an averaging layer as deep as the whole film (dl = xs), the ratio B″/B equals 1. -/
theorem whole_film_average_ratio_eq_one_at_diffusivity_ratio_one_third (xs : ℝ) (hxs : 0 < xs) :
    1 / 3 / (1 - 1 / 3) + xs / (2 * xs) = 1 := by
  field_simp
  ring

end ParabolicOxidationConstantOfGermaniumFrom
